import Mathlib

/-!
# Read disturb in a six-transistor SRAM cell: two steps in the derivation

During a read of a six-transistor SRAM cell, the wordline and both bitlines are at the supply voltage VDD, and the high node is taken to be at VDD. The n-channel transistors have threshold VT and follow the square law without channel-length modulation. Here u = VDD − VT, v is the steady voltage of the low node, and q = βD/βA is the cell ratio, driver strength over access strength.

At the low node the pull-up is off, the driver is in the linear region with current (βD/2)(2uv − v²), and the access transistor is saturated with current (βA/2)(u − v)². Equating the currents gives (u − v)² = q(2uv − v²), so v = u[1 − √(q/(1 + q))]. The theorems cover the completion of the square in this balance and the derivative of q/(1 + q) with respect to q.
-/

open Real

namespace ReadDisturbInASixTransistor

/-- For positive u = VDD − VT and positive low-node voltage v, the factor 2uv − v² in the driver current equals u² minus the square of the access transistor's overdrive u − v. -/
theorem driver_voltage_factor_eq_difference_of_squares (u v : ℝ) (hu : 0 < u) (hv : 0 < v) :
    2 * u * v - v ^ 2 = u ^ 2 - (u - v) ^ 2 := by
  ring

/-- For a positive cell ratio q, the derivative of q/(1 + q) with respect to q is 1/(1 + q)². -/
theorem deriv_cell_ratio_fraction (q : ℝ) (hq : 0 < q) :
    deriv (fun q ↦ q / (1 + q)) q = 1 / (1 + q) ^ 2 := by
  have hder : HasDerivAt (fun q ↦ q / (1 + q)) _ q :=
    (hasDerivAt_id' _).fun_div ((hasDerivAt_id' _).const_add 1) (by positivity)
  rw [hder.deriv]
  ring

end ReadDisturbInASixTransistor
